import Mathlib

/-!
# Constant-energy contours of a three-band metal–oxygen plane

A square metal–oxygen plane (lattice constant a) has independent electrons in three orthonormal orbitals per cell, with only nearest metal–oxygen and oxygen–oxygen hopping. ts is the hopping from a metal to its right-hand oxygen; ps = (Vppσ−Vppπ)/2 is the oxygen–oxygen hopping; et is +1 for the σ construction (CuO₂) and −1 for the π construction (RuO₂). Es is the energy; eds and eps are the metal and oxygen site energies; Ds = Es−eds and Ps = Es−eps. At wavevector (kx,ky), us = sin²(kx·a/2)+sin²(ky·a/2) and ws = sin²(kx·a/2)·sin²(ky·a/2).

The Bloch Hamiltonian H has the secular determinant F = det(Es−H) = C−A·us−B·ws, where A = 4·ts²·Ps, B = 32·et·ts²·ps+16·ps²·Ds and C = Ds·Ps². Constant-energy contours satisfy F = 0. The theorems take these expressions as given and assume all variables except et positive.
-/

open Real

namespace ConstantEnergyContoursOfAThree

/-- The derivative of the secular determinant F with respect to the energy Es, at fixed us and ws, is Ps² + 2·Ds·Ps − 4·ts²·us − 16·ps²·ws. -/
theorem energy_derivative_of_secular_determinant (ts ps Es eds eps us ws et : ℝ) (hts : 0 < ts) (hps : 0 < ps) (hEs : 0 < Es)
    (heds : 0 < eds) (heps : 0 < eps) (hus : 0 < us) (hws : 0 < ws) :
    deriv (fun Es ↦ (Es - eds) * (Es - eps) ^ 2 - 4 * ts ^ 2 * (Es - eps) * us - (32 * et * ts ^ 2 * ps + 16 * ps ^ 2 * (Es - eds)) * ws) Es = (Es - eps) ^ 2 + 2 * (Es - eds) * (Es - eps) - 4 * ts ^ 2 * us - 16 * ps ^ 2 * ws := by
  have hder : HasDerivAt (fun Es ↦ (Es - eds) * (Es - eps) ^ 2 - 4 * ts ^ 2 * (Es - eps) * us - (32 * et * ts ^ 2 * ps + 16 * ps ^ 2 * (Es - eds)) * ws) _ Es :=
    ((((hasDerivAt_id' _).sub_const eds).fun_mul (((hasDerivAt_id' _).sub_const eps).fun_pow 2)).fun_sub ((((hasDerivAt_id' _).sub_const eps).const_mul (4 * ts ^ 2)).mul_const us)).fun_sub (((((hasDerivAt_id' _).sub_const eds).const_mul (16 * ps ^ 2)).const_add (32 * et * ts ^ 2 * ps)).mul_const ws)
  rw [hder.deriv]
  ring

/-- Substituting the contour condition us = (C − B·ws)/A into the expression for ∂F/∂Es gives Ps·(Ps + Ds) + 16·ps·(2·et·ts² − ps·Δ)·ws/Ps. Here Δ = Ps − Ds is the metal site energy minus the oxygen site energy. -/
theorem energy_derivative_of_secular_determinant_on_contour (Ds Ps ts ps ws et : ℝ) (hDs : 0 < Ds) (hPs : 0 < Ps) (hts : 0 < ts) (hps : 0 < ps)
    (hws : 0 < ws) :
    Ps ^ 2 + 2 * Ds * Ps - 4 * ts ^ 2 * (Ds * Ps ^ 2 - (32 * et * ts ^ 2 * ps + 16 * ps ^ 2 * Ds) * ws) / (4 * ts ^ 2 * Ps) - 16 * ps ^ 2 * ws = Ps * (Ps + Ds) + 16 * ps * (2 * et * ts ^ 2 - ps * (Ps - Ds)) * ws / Ps := by
  field_simp
  ring

end ConstantEnergyContoursOfAThree
